import Mathlib

/-!
# Kitaev exchange on an edge-sharing bond in an idealised model of β-Li₂IrO₃

Each Ir⁴⁺ site carries one t₂g hole in a j_eff = 1/2 doublet with pseudospin S. Neighbouring regular octahedra share an edge, with 90° Ir–O–Ir angles and the bond plaquette normal to z. Holes hop only through oxygen, with effective amplitude g. The intra-orbital Coulomb repulsion is u and Hund's coupling is jh. Spin-orbit coupling is neglected in the two-hole intermediate states.

Second-order perturbation theory in g gives the bond energy −4g²[W_t/(u − 3jh) + W_s/(u − jh)], with spin-triplet weight W_t = 7/36 + zpair/12 and spin-singlet weight W_s = 5/36 − zpair/12. This expression is taken as a premise. The real number zpair stands for the value of 4SᵢᶻSⱼᶻ, +1 for parallel and −1 for antiparallel pseudospins along z. Cf is the constant part of the bond energy, and Kf is the Kitaev coupling, the coefficient of SᵢᶻSⱼᶻ = zpair/4.
-/

open Real

namespace KitaevExchangeOnAnEdgeSharing

/-- For nonzero excitation energies u − 3jh and u − jh, the triplet and singlet contributions to the second-order bond energy add up to Cf + Kf·zpair/4, with Cf = −(g²/9)[7/(u − 3jh) + 5/(u − jh)] and Kf = −8g²·jh/[3(u − 3jh)(u − jh)]. -/
theorem bond_energy_eq_constant_plus_kitaev_term (g u jh zpair Cf Kf : ℝ) (hg : 0 < g) (hu : 0 < u) (hjh : 0 < jh) (hne : u - 3 * jh ≠ 0)
    (hne1 : u - jh ≠ 0) (hne2 : 3 * (u - 3 * jh) * (u - jh) ≠ 0)
    (eCf : Cf = (-g ^ 2) / 9 * (7 / (u - 3 * jh) + 5 / (u - jh)))
    (eKf : Kf = (-8) * g ^ 2 * jh / (3 * (u - 3 * jh) * (u - jh))) :
    (-4) * g ^ 2 * ((7 / 36 + zpair / 12) / (u - 3 * jh) + (5 / 36 - zpair / 12) / (u - jh)) = Cf + Kf * zpair / 4 := by
  subst eKf eCf
  field_simp
  ring

/-- At fixed g and u, the derivative of the Kitaev coupling −8g²·jh/[3(u − 3jh)(u − jh)] with respect to Hund's coupling jh equals −8g²/(3u²) at jh = 0. -/
theorem kitaev_coupling_slope_at_zero_hund_coupling (g u : ℝ) (hg : 0 < g) (hu : 0 < u) (hne : 3 * (u - 3 * 0) * (u - 0) ≠ 0) :
    deriv (fun jh ↦ (-8) * g ^ 2 * jh / (3 * (u - 3 * jh) * (u - jh))) 0 = (-8) * g ^ 2 / (3 * u ^ 2) := by
  have hder : HasDerivAt (fun jh ↦ (-8) * g ^ 2 * jh / (3 * (u - 3 * jh) * (u - jh))) _ 0 :=
    ((hasDerivAt_id' _).const_mul ((-8) * g ^ 2)).fun_div (((((hasDerivAt_id' _).const_mul 3).const_sub u).const_mul 3).fun_mul ((hasDerivAt_id' _).const_sub u)) (by positivity)
  rw [hder.deriv]
  grind

end KitaevExchangeOnAnEdgeSharing
